import Mathlib

/-!
# First-order saturation corrections to etch uniformity in a deep slot

Etchant diffuses (constant D, quasi-steady) into a blind slot of width w and depth H in a SiGe/Si stack. The two walls are planar, with their layers averaged, and the floor is inert. Concentration c is uniform across the width and equals c₀ at the mouth. Consumption per wall area is j = kc/(1 + Kc), and the SiGe recess rate is proportional to j.

x is the height above the floor divided by H, and b = Kc₀ is small. q is H√(2k/(Dw)) in the first two theorems; in the third, k is replaced there by kₘ = j(c₀)/c₀. Cq is cosh q. Acor and Bcor are the coefficients of b in the floor-to-mouth ratio of recess rates, expanded to first order in b: Acor at fixed k, Bcor at fixed kₘ, both taken at the same q.
-/

open Real

namespace FirstOrderSaturationCorrectionsToEtch

/-- The first-order saturation correction to the scaled concentration c/c₀, the coefficient of b, has zero slope in x at the slot floor. -/
theorem concentration_correction_has_zero_slope_at_floor (q : ℝ) (hq : 0 < q) :
    deriv (fun x ↦ (3 - cosh (2 * q * x)) / (6 * (cosh q) ^ 2) - (2 - (cosh q) ^ 2) / (3 * (cosh q) ^ 3) * cosh (q * x)) 0 = 0 := by
  have hder : HasDerivAt (fun x ↦ (3 - cosh (2 * q * x)) / (6 * (cosh q) ^ 2) - (2 - (cosh q) ^ 2) / (3 * (cosh q) ^ 3) * cosh (q * x)) _ 0 :=
    ((((hasDerivAt_id' _).const_mul (2 * q)).cosh.const_sub 3).div_const (6 * (cosh q) ^ 2)).fun_sub (((hasDerivAt_id' _).const_mul q).cosh.const_mul ((2 - (cosh q) ^ 2) / (3 * (cosh q) ^ 3)))
  rw [hder.deriv]
  norm_num

/-- Relative to the first-order-kinetics ratio 1/Cq, the coefficient of the saturation correction at fixed k is (4 − 2/Cq − 2/Cq²)/3. -/
theorem relative_rate_ratio_correction_at_fixed_k (q Cq Acor : ℝ) (hq : 0 < q) (eCq : Cq = cosh q)
    (eAcor : Acor = 2 * (Cq - 1) * (2 * Cq + 1) / (3 * Cq ^ 3)) :
    Acor * Cq = (4 - 2 / Cq - 2 / Cq ^ 2) / 3 := by
  subst eAcor eCq
  field_simp
  ring

/-- With q calibrated at the mouth and held fixed, the derivative of 1/cosh(q√(1 + b)) with respect to b at b = 0 equals the difference Bcor − Acor between the two correction coefficients. -/
theorem mouth_calibration_shifts_correction_coefficient (q Cq Acor Bcor : ℝ) (hq : 0 < q) (eCq : Cq = cosh q)
    (eAcor : Acor = 2 * (Cq - 1) * (2 * Cq + 1) / (3 * Cq ^ 3))
    (eBcor : Bcor = Acor - q * sinh q / (2 * Cq ^ 2)) :
    deriv (fun b ↦ 1 / cosh (q * √(1 + b))) 0 = Bcor - Acor := by
  subst eBcor eAcor eCq
  have hder : HasDerivAt (fun b ↦ 1 / cosh (q * √(1 + b))) _ 0 :=
    (hasDerivAt_const _ 1).fun_div ((((hasDerivAt_id' _).const_add 1).sqrt (by positivity)).const_mul q).cosh (by positivity)
  rw [hder.deriv]
  ring

end FirstOrderSaturationCorrectionsToEtch
